import Mathlib

/-!
# Band bending in the depletion shell around a metallic precipitate

A metal sphere of radius Ra sits in an n-type semiconductor with uniform ionised donor density N and permittivity ε. In the depletion approximation, an isolated sphere is surrounded by a depleted shell with outer radius Rs. There the band bending U (the negative of the electrostatic potential) obeys ∇²U = kap, where kap = qN/ε and q is the elementary charge. At distance r from the centre, the isolated sphere gives U₁(r) = kap·(2Rs³/r − 3Rs² + r²)/6.

Neighbouring precipitates, all held at the same band bending, add an extra band bending U − U₁, which vanishes on the metal. Wv is its average over the sphere of radius Rs. The second theorem concerns the profile of the form A + B/rr, with rr the distance from the centre, that equals 0 at Ra and Wv at Rs. Ra, Rs, kap and Wv are positive.
-/

open Real

namespace BandBendingInTheDepletionShell

/-- The band bending U₁ of an isolated precipitate is zero at the depletion radius Rs. -/
theorem band_bending_vanishes_at_depletion_radius (Rs kap : ℝ) (hRs : 0 < Rs) (hkap : 0 < kap) :
    kap * (2 * Rs ^ 3 / Rs - 3 * Rs ^ 2 + Rs ^ 2) / 6 = 0 := by
  field_simp
  ring

/-- For Rs ≠ Ra, the radial derivative of the profile Wv·(1/Ra − 1/rr)/(1/Ra − 1/Rs) at the metal surface rr = Ra, multiplied by the surface area 4π·Ra², equals 4π·Wv·Ra·Rs/(Rs − Ra). -/
theorem gradient_flux_of_shell_profile_at_metal_surface (Rs Ra Wv : ℝ) (hRs : 0 < Rs) (hRa : 0 < Ra) (hWv : 0 < Wv) (hne : 1 / Ra - 1 / Rs ≠ 0)
    (hne1 : Rs - Ra ≠ 0) :
    4 * π * Ra ^ 2 * deriv (fun rr ↦ Wv * (1 / Ra - 1 / rr) / (1 / Ra - 1 / Rs)) Ra = 4 * π * Wv * Ra * Rs / (Rs - Ra) := by
  have hder : HasDerivAt (fun rr ↦ Wv * (1 / Ra - 1 / rr) / (1 / Ra - 1 / Rs)) _ Ra :=
    ((((hasDerivAt_const _ 1).fun_div (hasDerivAt_id' _) (by positivity)).const_sub (1 / Ra)).const_mul Wv).div_const (1 / Ra - 1 / Rs)
  rw [hder.deriv]
  field_simp
  ring

end BandBendingInTheDepletionShell
